import Mathlib

/-!
# Non-adiabatic coupling in two models of a two-state diatomic molecule

Two orthonormal diabatic states of a diatomic molecule, taken as independent of the internuclear distance R, have the splitting Δ = H₂₂ − H₁₁ and the off-diagonal element H₁₂ = −U, where H is the electronic Hamiltonian. The adiabatic states follow by rotation through the mixing angle θ, with tan 2θ = 2U/Δ. Their non-adiabatic coupling along a distance coordinate x is taken as given:

dθ/dx = (Δ·dU/dx − U·dΔ/dx)/(Δ² + 4U²).

The theorems simplify this expression in two models. In the first, x is a dimensionless internuclear distance, and Δ = 3x and U = x² + 1 in dimensionless units. In the second, the linear model, x = R − R_c is the displacement from the diabatic crossing point R_c. There Δ = Fs·x, where Fs is the difference of the diabatic slopes, and U is the constant Vv = −H₁₂.
-/

open Real

namespace NonAdiabaticCouplingInTwoModels

/-- For Δ = 3x and U = x² + 1, the expression (Δ·dU/dx − U·dΔ/dx)/(Δ² + 4U²) for the coupling dθ/dx along the dimensionless distance x equals (3x² − 3)/(4x⁴ + 17x² + 4). -/
theorem coupling_for_linear_splitting_and_quadratic_interaction (x : ℝ) (hne : 9 * x ^ 2 + 4 * (x ^ 2 + 1) ^ 2 ≠ 0)
    (hne1 : 4 * x ^ 4 + 17 * x ^ 2 + 4 ≠ 0) :
    (3 * x * deriv (fun x ↦ x ^ 2 + 1) x - 3 * (x ^ 2 + 1)) / (9 * x ^ 2 + 4 * (x ^ 2 + 1) ^ 2) = (3 * x ^ 2 - 3) / (4 * x ^ 4 + 17 * x ^ 2 + 4) := by
  have hder : HasDerivAt (fun x ↦ x ^ 2 + 1) _ x :=
    ((hasDerivAt_id' _).fun_pow 2).add_const 1
  rw [hder.deriv]
  ring

/-- In the linear model with Fs > 0 and Vv > 0, the expression −Fs·Vv/(Fs²x² + 4Vv²) for the coupling dθ/dx equals the negative Lorentzian −(b/2)/(x² + b²) in x = R − R_c, with half width at half maximum b = 2Vv/Fs. -/
theorem linear_model_coupling_is_lorentzian (x Vv Fs : ℝ) (hVv : 0 < Vv) (hFs : 0 < Fs) (hne : Fs ^ 2 * x ^ 2 + 4 * Vv ^ 2 ≠ 0)
    (hne1 : x ^ 2 + (2 * Vv / Fs) ^ 2 ≠ 0) :
    (-Fs) * Vv / (Fs ^ 2 * x ^ 2 + 4 * Vv ^ 2) = (-(Vv / Fs)) / (x ^ 2 + (2 * Vv / Fs) ^ 2) := by
  field_simp
  ring

end NonAdiabaticCouplingInTwoModels
